import Mathlib

/-!
# Most probable width and reaction rate in the Logan–Wolynes model of vibrational energy flow

Vibrational energy flows through a tree of coupled states with independent Gaussian detunings. Neighbours of half width mu give a state the half width Δ. For small mu, the ratio Δ/mu has the Lévy density L(y) ∝ y^(−3/2)·exp(−aa/(2y)) of scale aa; tt = aa/3 is the Logan–Wolynes transition parameter. At finite mu, Δ is assumed to have a Lévy density of scale 3·tt·mu, exponentially damped so that its mean is mm: f(y) ∝ y^(−3/2)·exp(−3·tt·mu·(y−mm)²/(2·mm²·y)). Thus y means Δ/mu in L and Δ itself in f.

In a reaction, energy flow at rate kk is assumed to relax the population P‡ of the reactive states towards qq·P, where P is the reactant population and qq the equilibrium value of P‡/P. These states react with rate constant nn, and P‡ is taken to be stationary. All variables are positive.
-/

open Real

namespace MostProbableWidthAndReactionRate

/-- The logarithm of y·L(y), the density of ln y, is −(ln y)/2 − aa/(2y) up to a constant. Its derivative with respect to y is (aa − y)/(2y²), which vanishes at y = aa. -/
theorem log_derivative_of_y_times_levy_density (y aa : ℝ) (hy : 0 < y) (haa : 0 < aa) :
    deriv (fun y ↦ (-log y) / 2 - aa / (2 * y)) y = (aa - y) / (2 * y ^ 2) := by
  have hder : HasDerivAt (fun y ↦ (-log y) / 2 - aa / (2 * y)) _ y :=
    (((hasDerivAt_id' _).log (by positivity)).fun_neg.div_const 2).fun_sub ((hasDerivAt_const _ aa).fun_div ((hasDerivAt_id' _).const_mul 2) (by positivity))
  rw [hder.deriv]
  field_simp
  ring

/-- The derivative of ln f with respect to the half width y, multiplied by 2y²/(3·tt·mu), equals 1 − y²/mm² − y/(tt·mu). -/
theorem log_derivative_of_damped_levy_width_density (y mu mm tt : ℝ) (hy : 0 < y) (hmu : 0 < mu) (hmm : 0 < mm) (htt : 0 < tt) :
    deriv (fun y ↦ (-3) * log y / 2 - 3 * tt * mu * (y - mm) ^ 2 / (2 * mm ^ 2 * y)) y * 2 * y ^ 2 / (3 * tt * mu) = 1 - y ^ 2 / mm ^ 2 - y / (tt * mu) := by
  have hder : HasDerivAt (fun y ↦ (-3) * log y / 2 - 3 * tt * mu * (y - mm) ^ 2 / (2 * mm ^ 2 * y)) _ y :=
    ((((hasDerivAt_id' _).log (by positivity)).const_mul (-3)).div_const 2).fun_sub (((((hasDerivAt_id' _).sub_const mm).fun_pow 2).const_mul (3 * tt * mu)).fun_div ((hasDerivAt_id' _).const_mul (2 * mm ^ 2)) (by positivity))
  rw [hder.deriv]
  field_simp
  ring

/-- At the population ratio P‡/P = qq·kk/(kk + nn), the supply by energy flow, kk·(qq − P‡/P), equals the reaction flux per reactant population, nn·qq·kk/(kk + nn). -/
theorem stationary_population_balances_energy_flow_and_reaction (kk nn qq : ℝ) (hkk : 0 < kk) (hnn : 0 < nn) (hqq : 0 < qq) :
    kk * (qq - qq * kk / (kk + nn)) = nn * qq * kk / (kk + nn) := by
  field_simp
  ring

end MostProbableWidthAndReactionRate
